import Mathlib

/-!
# Spreading of a free wave packet: a conserved combination and a top-hat with sloping edges

A particle of mass `mass` moves freely on a line for a time t > 0. Its initial state has finite position variance A, finite momentum variance B and symmetrised position–momentum covariance Cs = ½⟨xp + px⟩ − ⟨x⟩⟨p⟩. It is taken as given that at time t the position variance is A + 2·Cs·t/mass + B·t²/mass², the covariance is Cs + B·t/mass, and the momentum variance is still B.

One such initial state has a normalised real amplitude that is constant for |x| ≤ b and falls linearly to zero over a further distance w = r·b on each side. Thus b is the half-width of the flat top and r is the ratio of edge width to b. Its variances are taken as Δx² = (10b³ + 10b²w + 5bw² + w³)/(10(3b + w)) and Δp² = 3ħ²/(w(3b + w)).
-/

open Real

namespace SpreadingOfAFreeWavePacket

/-- With the free-motion expressions for the position variance and the covariance, the product of the position and momentum variances minus the squared covariance at time t equals its initial value A·B − Cs². -/
theorem variance_product_minus_covariance_squared_conserved (t mass A B Cs : ℝ) (ht : 0 < t) (hmass : 0 < mass) (hA : 0 < A) (hB : 0 < B) :
    (A + 2 * Cs * t / mass + B * t ^ 2 / mass ^ 2) * B - (Cs + B * t / mass) ^ 2 = A * B - Cs ^ 2 := by
  ring

/-- For the top-hat with sloping edges, the given variances yield 2·Δx²·Δp²/ħ² = 3(10 + 10r + 5r² + r³)/(5r(3 + r)²), which depends on the edge ratio r and not on b. -/
theorem sloped_top_hat_variance_product_in_terms_of_edge_ratio (b r : ℝ) (hb : 0 < b) (hr : 0 < r) :
    2 * (10 * b ^ 3 + 10 * b ^ 2 * (r * b) + 5 * b * (r * b) ^ 2 + (r * b) ^ 3) / (10 * (3 * b + r * b)) * 3 / (r * b * (3 * b + r * b)) = 3 * (10 + 10 * r + 5 * r ^ 2 + r ^ 3) / (5 * r * (3 + r) ^ 2) := by
  field_simp
  ring

end SpreadingOfAFreeWavePacket
